import Mathlib

/-!
# Specularity change at one face of a conducting metal film

A metal film of thickness d carries current along its plane. It has a spherical Fermi surface, one relaxation time and mean free path λ. Diffusely scattered electrons carry no mean in-plane drift. One face has specularity p, which an overlayer carrying no current changes to r; the other face keeps specularity q.

For electrons moving at an angle to the film normal whose cosine has magnitude u, x = exp(−d/(λu)). Relative to the bulk drift, electrons leaving the first face start with drift 1 − a and reach the other face with 1 − ax. Those leaving the other face start with 1 − b and reach the first with 1 − bx. Here a and b belong to specularity p.

For d much smaller than λ, the leading conductance change is proportional to (r − p)F, with F = (1 + q)²/[(1 − pq)(1 − rq)].
-/

open Real

namespace SpecularityChangeAtOneFaceOf

/-- With the stated expressions for a and b, the drift of electrons leaving the first face is p times the drift of those arriving there. -/
theorem drift_deficits_satisfy_boundary_condition_at_first_face (x p q a b : ℝ) (hx : 0 < x) (hp : 0 < p) (hq : 0 < q) (hne : 1 - p * q * x ^ 2 ≠ 0)
    (ea : a = (1 - p + p * (1 - q) * x) / (1 - p * q * x ^ 2))
    (eb : b = (1 - q + q * (1 - p) * x) / (1 - p * q * x ^ 2)) :
    1 - a = p * (1 - b * x) := by
  subst eb ea
  field_simp
  ring

/-- With the same expressions for a and b, the drift of electrons leaving the other face is q times the drift of those arriving there. -/
theorem drift_deficits_satisfy_boundary_condition_at_other_face (x p q a b : ℝ) (hx : 0 < x) (hp : 0 < p) (hq : 0 < q) (hne : 1 - p * q * x ^ 2 ≠ 0)
    (ea : a = (1 - p + p * (1 - q) * x) / (1 - p * q * x ^ 2))
    (eb : b = (1 - q + q * (1 - p) * x) / (1 - p * q * x ^ 2)) :
    1 - b = q * (1 - a * x) := by
  subst eb ea
  grind

/-- The sum of the drift deficits a and b equals [2 − p − q + (p + q − 2pq)x]/(1 − pqx²). -/
theorem sum_of_drift_deficits (x p q a b : ℝ) (hx : 0 < x) (hp : 0 < p) (hq : 0 < q) (hne : 1 - p * q * x ^ 2 ≠ 0)
    (ea : a = (1 - p + p * (1 - q) * x) / (1 - p * q * x ^ 2))
    (eb : b = (1 - q + q * (1 - p) * x) / (1 - p * q * x ^ 2)) :
    a + b = (2 - p - q + (p + q - 2 * p * q) * x) / (1 - p * q * x ^ 2) := by
  subst eb ea
  ring

/-- When the specularity of the first face changes from p to r, the sum of the two drift deficits changes by −(r − p)(1 − x)(1 + qx)²/[(1 − pqx²)(1 − rqx²)]. -/
theorem change_of_deficit_sum_with_specularity (x p r q a b : ℝ) (hx : 0 < x) (hp : 0 < p) (hr : 0 < r) (hq : 0 < q)
    (hne : 1 - p * q * x ^ 2 ≠ 0) (hne1 : 1 - r * q * x ^ 2 ≠ 0)
    (hne2 : (1 - p * q * x ^ 2) * (1 - r * q * x ^ 2) ≠ 0)
    (ea : a = (1 - p + p * (1 - q) * x) / (1 - p * q * x ^ 2))
    (eb : b = (1 - q + q * (1 - p) * x) / (1 - p * q * x ^ 2)) :
    (1 - r + r * (1 - q) * x) / (1 - r * q * x ^ 2) + (1 - q + q * (1 - r) * x) / (1 - r * q * x ^ 2) - (a + b) = (-(r - p)) * (1 - x) * (1 + q * x) ^ 2 / ((1 - p * q * x ^ 2) * (1 - r * q * x ^ 2)) := by
  subst eb ea
  grind

/-- The thin-film factor F differs from its value at r = p by the relative amount q(r − p)/(1 − rq). -/
theorem relative_correction_of_thin_film_factor (p r q : ℝ) (hp : 0 < p) (hr : 0 < r) (hq : 0 < q)
    (hne : (1 + q) ^ 2 / (1 - p * q) ^ 2 ≠ 0) (hne1 : (1 - p * q) * (1 - r * q) ≠ 0)
    (hne2 : (1 - p * q) ^ 2 ≠ 0) (hne3 : 1 - r * q ≠ 0) :
    (1 + q) ^ 2 / ((1 - p * q) * (1 - r * q)) / ((1 + q) ^ 2 / (1 - p * q) ^ 2) - 1 = q * (r - p) / (1 - r * q) := by
  grind

end SpecularityChangeAtOneFaceOf
